import Mathlib

/-!
# Brønsted catalysis law with a curved barrier

Acids HA transfer a proton to an enol with standard free energy x per site. The forward barrier is assumed to be one function g(x) for all acids; the reverse barrier is g(x)−x. By transition-state theory, log₁₀ of each per-site rate constant is a constant minus barrier/ms, where ms = RT·ln10. Acid strength u is defined by x = xz−ms·u, where xz is x for a reference acid. The Brønsted exponents are α = d(log₁₀ forward constant)/du and β = −d(log₁₀ reverse constant)/du.

The Marcus model takes g as the crossing height of the parabolas 4b·y² and 4b·(1−y)²+x, with reaction coordinate y and intrinsic barrier b.

In the quadratic Brønsted expression al·u−gs·u², al is α at u=0 and gs = ms·g″(xz)/2; uc is the centre of a fitting window in u, and t = u−uc.
-/

open Real

namespace BrNstedCatalysisLawWithA

/-- For the particular barrier function g(x) = exp(x), the local forward exponent α, the derivative of −g(xz − ms·u)/ms with respect to u, equals exp(xz − ms·u). -/
theorem forward_exponent_for_exponential_barrier (ms xz u : ℝ) (hms : 0 < ms) :
    deriv (fun u ↦ (-exp (xz - ms * u)) / ms) u = exp (xz - ms * u) := by
  have hder : HasDerivAt (fun u ↦ (-exp (xz - ms * u)) / ms) _ u :=
    (((hasDerivAt_id' _).const_mul ms).const_sub xz).exp.fun_neg.div_const ms
  rw [hder.deriv]
  field_simp

/-- For the particular barrier function g(x) = exp(x), the local reverse exponent β, obtained from the reverse barrier g(x) − x at x = xz − ms·u, equals 1 − exp(xz − ms·u). -/
theorem reverse_exponent_for_exponential_barrier (ms xz u : ℝ) (hms : 0 < ms) :
    -deriv (fun u ↦ (-(exp (xz - ms * u) - (xz - ms * u))) / ms) u = 1 - exp (xz - ms * u) := by
  have hder : HasDerivAt (fun u ↦ (-(exp (xz - ms * u) - (xz - ms * u))) / ms) _ u :=
    ((((hasDerivAt_id' _).const_mul ms).const_sub xz).exp.fun_sub (((hasDerivAt_id' _).const_mul ms).const_sub xz)).fun_neg.div_const ms
  rw [hder.deriv]
  field_simp
  ring

/-- The reactant parabola 4b·y² and the product parabola 4b·(1 − y)² + x have the same free energy at y = 1/2 + x/(8b). -/
theorem parabolas_cross_at_transition_state (b x : ℝ) (hb : 0 < b) :
    4 * b * (1 / 2 + x / (8 * b)) ^ 2 = 4 * b * (1 - (1 / 2 + x / (8 * b))) ^ 2 + x := by
  field_simp
  ring

/-- The height of the reactant parabola at the crossing y = 1/2 + x/(8b) is the Marcus barrier b + x/2 + x²/(16b). -/
theorem crossing_height_eq_marcus_barrier (b x : ℝ) (hb : 0 < b) :
    4 * b * (1 / 2 + x / (8 * b)) ^ 2 = b + x / 2 + x ^ 2 / (16 * b) := by
  field_simp
  ring

/-- The derivative of the Marcus barrier with respect to the free energy of transfer x is 1/2 + x/(8b). -/
theorem marcus_barrier_slope (b x : ℝ) (hb : 0 < b) :
    deriv (fun x ↦ 4 * b * (1 / 2 + x / (8 * b)) ^ 2) x = 1 / 2 + x / (8 * b) := by
  have hder : HasDerivAt (fun x ↦ 4 * b * (1 / 2 + x / (8 * b)) ^ 2) _ x :=
    ((((hasDerivAt_id' _).div_const (8 * b)).const_add (1 / 2)).fun_pow 2).const_mul (4 * b)
  rw [hder.deriv]
  grind

/-- In the Marcus model, log₁₀ of the forward rate constant per site, relative to the reference acid, is exactly (1/2 + xz/(8b))·u − ms·u²/(16b). -/
theorem marcus_forward_log_rate_quadratic_in_acid_strength (b ms xz u : ℝ) (hb : 0 < b) (hms : 0 < ms) :
    (-(4 * b * (1 / 2 + (xz - ms * u) / (8 * b)) ^ 2 - 4 * b * (1 / 2 + xz / (8 * b)) ^ 2)) / ms = (1 / 2 + xz / (8 * b)) * u - ms * u ^ 2 / (16 * b) := by
  field_simp
  ring

/-- In the Marcus model, log₁₀ of the reverse rate constant per site, relative to its value for the reference acid, is exactly −(1/2 − xz/(8b))·u − ms·u²/(16b). -/
theorem marcus_reverse_log_rate_quadratic_in_acid_strength (b ms xz u : ℝ) (hb : 0 < b) (hms : 0 < ms) :
    (-(4 * b * (1 / 2 + (xz - ms * u) / (8 * b)) ^ 2 - (xz - ms * u) - 4 * b * (1 / 2 + xz / (8 * b)) ^ 2 + xz)) / ms = (-(1 / 2 - xz / (8 * b))) * u - ms * u ^ 2 / (16 * b) := by
  field_simp
  ring

/-- At u = uc + t, the expression al·u − gs·u² equals its value at the window centre uc, plus the linear term (al − 2·gs·uc)·t, minus gs·t². -/
theorem quadratic_bronsted_expression_about_window_centre (gs al uc t : ℝ) (hgs : 0 < gs) (hal : 0 < al) :
    al * (uc + t) - gs * (uc + t) ^ 2 = al * uc - gs * uc ^ 2 + (al - 2 * gs * uc) * t - gs * t ^ 2 := by
  ring

end BrNstedCatalysisLawWithA
